import Mathlib

/-!
# Oxygen transfer and potential step at an oxide interface

Two oxides, A and B, meet at a flat interface, and O²⁻ ions cross it. The areal oxygen density of A minus that of B is initially sm, which may have either sign. nn is the number of ions per area moved from A to B, and ns is its equilibrium value. The remaining density difference costs the energy per area Emis, which is kap/2 times its square. The transfer leaves charges ±2·qq·nn per area, positive on the A side, on two planes a distance dd apart. Here qq is the elementary charge and pp the permittivity of the linear dielectric between the planes. Eel is the electrostatic energy per area. No other charge or external field is present, and an ion's energy is otherwise the same on both sides. Vs is the electrostatic potential of A minus that of B at ns, and xs = qq²·dd/(pp·kap).
-/

open Real

namespace OxygenTransferAndPotentialStepAt

/-- The derivative of the total energy per area with respect to the number of transferred ions per area is −2·kap times the remaining density difference, plus the electrostatic term 4·qq²·nn·dd/pp. -/
theorem deriv_total_energy_wrt_transfer (kap nn qq dd pp sm : ℝ) (hkap : 0 < kap) (hnn : 0 < nn) (hqq : 0 < qq) (hdd : 0 < dd)
    (hpp : 0 < pp) :
    deriv (fun nn ↦ kap / 2 * (sm - 2 * nn) ^ 2 + (2 * qq * nn) ^ 2 * dd / (2 * pp)) nn = (-2) * kap * (sm - 2 * nn) + 4 * qq ^ 2 * nn * dd / pp := by
  have hder : HasDerivAt (fun nn ↦ kap / 2 * (sm - 2 * nn) ^ 2 + (2 * qq * nn) ^ 2 * dd / (2 * pp)) _ nn :=
    (((((hasDerivAt_id' _).const_mul 2).const_sub sm).fun_pow 2).const_mul (kap / 2)).fun_add (((((hasDerivAt_id' _).const_mul (2 * qq)).fun_pow 2).mul_const dd).div_const (2 * pp))
  rw [hder.deriv]
  ring

/-- At the transfer ns, the rate at which the mismatch energy falls with further transfer equals the rate at which the electrostatic energy rises. -/
theorem mismatch_release_eq_electrostatic_cost_at_equilibrium (kap qq dd pp sm ns : ℝ) (hkap : 0 < kap) (hqq : 0 < qq) (hdd : 0 < dd) (hpp : 0 < pp)
    (ens : ns = kap * sm / (2 * kap + 2 * qq ^ 2 * dd / pp)) :
    -deriv (fun nn ↦ kap / 2 * (sm - 2 * nn) ^ 2) ns = deriv (fun nn ↦ (2 * qq * nn) ^ 2 * dd / (2 * pp)) ns := by
  subst ens
  have hder1 : HasDerivAt (fun nn ↦ kap / 2 * (sm - 2 * nn) ^ 2) _ (kap * sm / (2 * kap + 2 * qq ^ 2 * dd / pp)) :=
    ((((hasDerivAt_id' _).const_mul 2).const_sub sm).fun_pow 2).const_mul (kap / 2)
  have hder2 : HasDerivAt (fun nn ↦ (2 * qq * nn) ^ 2 * dd / (2 * pp)) _ (kap * sm / (2 * kap + 2 * qq ^ 2 * dd / pp)) :=
    ((((hasDerivAt_id' _).const_mul (2 * qq)).fun_pow 2).mul_const dd).div_const (2 * pp)
  rw [hder1.deriv, hder2.deriv]
  field_simp
  ring

/-- The total energy per area is a term independent of nn plus 2·kap·(1 + xs) times the square of the deviation of nn from ns. -/
theorem total_energy_eq_completed_square (kap nn qq dd pp sm Eel Emis ns xs : ℝ) (hkap : 0 < kap) (hnn : 0 < nn) (hqq : 0 < qq)
    (hdd : 0 < dd) (hpp : 0 < pp) (eEel : Eel = (2 * qq * nn) ^ 2 * dd / (2 * pp))
    (eEmis : Emis = kap / 2 * (sm - 2 * nn) ^ 2)
    (ens : ns = kap * sm / (2 * kap + 2 * qq ^ 2 * dd / pp))
    (exs : xs = qq ^ 2 * dd / (pp * kap)) :
    Emis + Eel = kap * sm ^ 2 / 2 * xs / (1 + xs) + 2 * kap * (1 + xs) * (nn - ns) ^ 2 := by
  subst exs ens eEmis eEel
  field_simp
  ring

/-- The potential step at the transfer ns equals kap·sm/qq times xs/(1 + xs). -/
theorem potential_step_eq_stiffness_ratio_form (kap qq dd pp sm ns Vs xs : ℝ) (hkap : 0 < kap) (hqq : 0 < qq) (hdd : 0 < dd)
    (hpp : 0 < pp) (ens : ns = kap * sm / (2 * kap + 2 * qq ^ 2 * dd / pp))
    (eVs : Vs = 2 * qq * ns * dd / pp) (exs : xs = qq ^ 2 * dd / (pp * kap)) :
    Vs = kap * sm / qq * xs / (1 + xs) := by
  subst exs eVs ens
  field_simp

/-- The potential step at the transfer ns equals the remaining difference of the areal oxygen densities times kap/qq. -/
theorem potential_step_eq_remaining_mismatch_form (kap qq dd pp sm ns Vs : ℝ) (hkap : 0 < kap) (hqq : 0 < qq) (hdd : 0 < dd) (hpp : 0 < pp)
    (ens : ns = kap * sm / (2 * kap + 2 * qq ^ 2 * dd / pp))
    (eVs : Vs = 2 * qq * ns * dd / pp) :
    Vs = kap * (sm - 2 * ns) / qq := by
  subst eVs ens
  field_simp
  ring

end OxygenTransferAndPotentialStepAt
